import Mathlib

/-!
# Chromatic aberration of a round magnetic electron lens

Paraxial electrons (mass m, charge −e) cross a static, rotationally symmetric magnetic field. Vs is the uncorrected accelerating voltage V, and ep = e/(2mc²), with c the speed of light. The corrected voltage V* = V(1 + ep·V) is proportional to the squared momentum. The chromatic aberration coefficient is the derivative of the focus position with respect to the fractional change δ of V*.

The model lens has length L and two adjoining equal cells with axial fields B₀ and −B₀. The beam enters parallel to the axis and focuses behind the field. Here k = √(eB₀²/(8mV*)) is the wavenumber and t = kL the lens strength, below π/2 in the model. The ray equation r″ + k²r = 0 for the height r gives the focal length fs = 1/(k sin t) and the chromatic coefficient Cs = (t + sin t cos t)/(2k sin²t); both formulas enter as hypotheses.
-/

open Real

namespace ChromaticAberrationOfARoundMagnetic

/-- For positive V and ep, the logarithmic derivative (V/V*)·dV*/dV of the corrected voltage V* = V(1 + ep·V) equals (1 + 2·ep·V)/(1 + ep·V). -/
theorem log_derivative_of_corrected_voltage (Vs ep : ℝ) (hVs : 0 < Vs) (hep : 0 < ep) :
    Vs * deriv (fun Vs ↦ Vs * (1 + ep * Vs)) Vs / (Vs * (1 + ep * Vs)) = (1 + 2 * ep * Vs) / (1 + ep * Vs) := by
  have hder : HasDerivAt (fun Vs ↦ Vs * (1 + ep * Vs)) _ Vs :=
    (hasDerivAt_id' _).fun_mul (((hasDerivAt_id' _).const_mul ep).const_add 1)
  rw [hder.deriv]
  field_simp
  ring

/-- For positive k and t with sin t ≠ 0, the expression t/(2k sin²t) + cos t/(2k sin t), which is the model lens's focus shift per unit δ, equals the chromatic coefficient Cs = (t + sin t cos t)/(2k sin²t). -/
theorem focus_shift_expression_eq_chromatic_coefficient (k t Cs : ℝ) (hk : 0 < k) (ht : 0 < t) (hne : 2 * k * (sin t) ^ 2 ≠ 0)
    (hne1 : 2 * k * sin t ≠ 0) (eCs : Cs = (t + sin t * cos t) / (2 * k * (sin t) ^ 2)) :
    t / (2 * k * (sin t) ^ 2) + cos t / (2 * k * sin t) = Cs := by
  subst eCs
  field_simp

/-- For positive k and t with sin t ≠ 0, the ratio of the model lens's chromatic coefficient Cs to its focal length fs is (t/sin t + cos t)/2. -/
theorem chromatic_coefficient_over_focal_length (k t Cs fs : ℝ) (hk : 0 < k) (ht : 0 < t) (hne : 2 * k * (sin t) ^ 2 ≠ 0)
    (hne1 : k * sin t ≠ 0) (hne2 : fs ≠ 0) (hne3 : sin t ≠ 0)
    (eCs : Cs = (t + sin t * cos t) / (2 * k * (sin t) ^ 2)) (efs : fs = 1 / (k * sin t)) :
    Cs / fs = (t / sin t + cos t) / 2 := by
  subst efs eCs
  field_simp

end ChromaticAberrationOfARoundMagnetic
